import Mathlib

/-!
# Subthreshold swing limit of a hysteresis-free negative-capacitance gate on a quantum well

A gate stack, oxide capacitance C_ox in series with negative capacitance −C_N, controls a quantum well with one parabolic subband, quantum capacitance C_Q = q²m/(πħ²) and capacitance C_b to a grounded back plane (all per area). Traps are absent, and current is proportional to electron density. Put g = 1/C_N−1/C_ox.

The symbols are y = (E_F−E₁)/kT (Fermi level E_F, subband edge E₁), z = exp(y), G = g·C_Q, r = C_b/C_Q and u = exp(−Δ/kT), where the operating window ends at E_F−E₁ = Δ.

The semiconductor capacitance is C_s = C_Q·(r+1/(1+exp(−y))), with maximum C_max = C_Q·(r+1/(1+u)) in the window. Stability requires g < 1/C_max. In units of S₀ = ln(10)·kT/q, the local swing is (1−g·C_s)·(1+z)·ln(1+z)/z, and the lower bound on the deep-subthreshold swing is 1/(1+r(1+u)).
-/

open Real

namespace SubthresholdSwingLimitOfAHysteresis

/-- The gate voltage in units of kT/q is, up to a constant, y − G(r·y + ln(1 + exp y)). For positive y, G and r, its derivative with respect to y is 1 − G(r + 1/(1 + exp(−y))), that is 1 − g·C_s. -/
theorem gate_voltage_derivative_wrt_reduced_fermi_level (y G r : ℝ) (hy : 0 < y) (hG : 0 < G) (hr : 0 < r) :
    deriv (fun y ↦ y - G * (r * y + log (1 + exp y))) y = 1 - G * (r + 1 / (1 + exp (-y))) := by
  have hder : HasDerivAt (fun y ↦ y - G * (r * y + log (1 + exp y))) _ y :=
    (hasDerivAt_id' _).fun_sub ((((hasDerivAt_id' _).const_mul r).fun_add (((hasDerivAt_id' _).exp.const_add 1).log (by positivity))).const_mul G)
  rw [hder.deriv]
  simp only [Real.exp_add, Real.exp_sub, Real.exp_neg]
  field_simp
  ring

/-- At the window-edge crossover u = (1 + r)/r, the swing bound 1/(1 + r(1 + u)) equals 1/(2(1 + r)), half its value for a degenerate window edge. -/
theorem swing_bound_at_window_edge_crossover_is_half_degenerate_value (r : ℝ) (hr : 0 < r) :
    1 / (1 + r * (1 + (1 + r) / r)) = 1 / (2 * (1 + r)) := by
  field_simp
  ring

/-- For z > 0, the difference between the reduced electron density ln(1 + z) and the Fermi occupation z/(1 + z) of the subband edge has derivative z/(1 + z)² with respect to z. -/
theorem derivative_of_log_occupation_minus_fermi_factor (z : ℝ) (hz : 0 < z) :
    deriv (fun z ↦ log (1 + z) - z / (1 + z)) z = z / (1 + z) ^ 2 := by
  have hder : HasDerivAt (fun z ↦ log (1 + z) - z / (1 + z)) _ z :=
    (((hasDerivAt_id' _).const_add 1).log (by positivity)).fun_sub ((hasDerivAt_id' _).fun_div ((hasDerivAt_id' _).const_add 1) (by positivity))
  rw [hder.deriv]
  field_simp
  ring

/-- At marginal stability, g·C_Q = 1/(r + f) with f = 1/(1 + u), the expression (1 − g·C_b)/2 − g·C_Q, which is the coefficient of z in the small-z expansion of the local swing in units of S₀, equals −(1 − f/2)/(r + f). -/
theorem first_order_swing_coefficient_at_marginal_stability (r u : ℝ) (hr : 0 < r) (hu : 0 < u) :
    (1 - 1 / (r + 1 / (1 + u)) * r) / 2 - 1 / (r + 1 / (1 + u)) = (-(1 - 1 / (2 * (1 + u)))) / (r + 1 / (1 + u)) := by
  field_simp
  ring

end SubthresholdSwingLimitOfAHysteresis
